import Mathlib

/-!
# Contact Edge Potential and Overlap Dependence in a Cross-Bridge Kelvin Resistor

A cross-bridge Kelvin resistor is an L-shaped sheet of uniform sheet resistance Rs, with arms of width w and a square contact window centred in its corner. The sheet overlaps the window by d on each side. The metal is grounded, the interface has contact resistivity ρc, and Lt = √(ρc/Rs) is the transfer length.

Two results are taken as premises. Where a sheet current density Kn crosses a straight window edge, the potential at depth x inside the window, divided by Rs·Kn, is Lt·exp(−x/Lt). For ρc → 0 and d ≪ w, the Kelvin resistance has a floor proportional to d²/w² at leading order.

In the first theorem x is the depth inside the window. In the second, x is an increase of the overlap at fixed w; a small transfer length acts as the increase x = Lt. Both derivatives are with respect to x.
-/

open Real

namespace ContactEdgePotentialAndOverlapDependence

/-- For a positive transfer length Lt, the scaled potential Lt·exp(−x/Lt) at the window edge x = 0 equals −Lt times its inward slope there. -/
theorem edge_potential_eq_neg_transfer_length_mul_slope (Lt : ℝ) (hLt : 0 < Lt) :
    Lt * exp ((-0) / Lt) = (-Lt) * deriv (fun x ↦ Lt * exp ((-x) / Lt)) 0 := by
  have hder : HasDerivAt (fun x ↦ Lt * exp ((-x) / Lt)) _ 0 :=
    ((hasDerivAt_id' _).fun_neg.div_const Lt).exp.const_mul Lt
  rw [hder.deriv]
  field_simp

/-- For positive overlap d and arm width w, the derivative of (d + x)²/w² with respect to the added overlap x at x = 0, divided by d²/w², equals 2/d. -/
theorem relative_slope_of_squared_overlap_ratio_eq_two_div_overlap (d w : ℝ) (hd : 0 < d) (hw : 0 < w) :
    deriv (fun x ↦ (d + x) ^ 2 / w ^ 2) 0 / (d ^ 2 / w ^ 2) = 2 / d := by
  have hder : HasDerivAt (fun x ↦ (d + x) ^ 2 / w ^ 2) _ 0 :=
    (((hasDerivAt_id' _).const_add d).fun_pow 2).div_const (w ^ 2)
  rw [hder.deriv]
  field_simp
  ring

end ContactEdgePotentialAndOverlapDependence
